import Mathlib

/-!
# Synergy and removal time in ion-assisted atomic layer etching

A cycle of ion-assisted atomic layer etching consists of a modification step and an ion removal step of duration t. The etch per cycle is taken to be Gq·(1 − exp(−x)) + rq·tq·x + aq. Here tq is the time constant of removal, x = t/tq the reduced removal time, Gq the amplitude of the saturating part, rq the sputter rate of bare material (thickness per time), and aq the thickness lost spontaneously per modification step. Gq, tq, rq and aq are positive and independent of t. The synergy is the fraction of the etch per cycle that sputtering, rq·tq·x, and spontaneous loss, aq, do not account for: the cooperative part Gq·(1 − exp(−x)) divided by the whole. The symbol q stands for aq/(rq·tq), the spontaneous loss divided by the thickness sputtered from bare material in one time constant.
-/

open Real

namespace SynergyAndRemovalTimeInIon

/-- For a positive reduced removal time x and positive parameters, the synergy equals 1/(1 + ρ·f(x)), where ρ = rq·tq/Gq and f(x) = (x + aq/(rq·tq))/(1 − exp(−x)). -/
theorem synergy_in_reduced_form (x tq Gq rq aq : ℝ) (hx : 0 < x) (htq : 0 < tq) (hGq : 0 < Gq) (hrq : 0 < rq)
    (haq : 0 < aq) (hne : Gq * (1 - exp (-x)) + rq * tq * x + aq ≠ 0)
    (hne1 : 1 + rq * tq / Gq * (x + aq / (rq * tq)) / (1 - exp (-x)) ≠ 0)
    (hne2 : 1 - exp (-x) ≠ 0) :
    Gq * (1 - exp (-x)) / (Gq * (1 - exp (-x)) + rq * tq * x + aq) = 1 / (1 + rq * tq / Gq * (x + aq / (rq * tq)) / (1 - exp (-x))) := by
  field_simp
  ring

/-- For x > 0 and q > 0, the function f(x) = (x + q)/(1 − exp(−x)) in the reduced form of the synergy has the derivative exp(−x)·(exp(x) − 1 − x − q)/(1 − exp(−x))² with respect to the reduced removal time x. -/
theorem derivative_of_scaled_loss_to_cooperative_etch_ratio (x q : ℝ) (hx : 0 < x) (hq : 0 < q) (hne : 1 - exp (-x) ≠ 0)
    (hne1 : (1 - exp (-x)) ^ 2 ≠ 0) :
    deriv (fun x ↦ (x + q) / (1 - exp (-x))) x = exp (-x) * (exp x - 1 - x - q) / (1 - exp (-x)) ^ 2 := by
  have hder : HasDerivAt (fun x ↦ (x + q) / (1 - exp (-x))) _ x :=
    ((hasDerivAt_id' _).add_const q).fun_div ((hasDerivAt_id' _).fun_neg.exp.const_sub 1) hne
  rw [hder.deriv]
  simp only [Real.exp_add, Real.exp_sub, Real.exp_neg]
  field_simp
  ring

end SynergyAndRemovalTimeInIon
